import Mathlib

/-!
# Oxide growth on silicon through a shallow doped layer, with oxidant transport

A planar oxide of thickness Xs grows on silicon. Oxidant, at concentration Cs just inside the outer surface, diffuses quasi-steadily with diffusivity Dd and reacts at the interface in first order with velocity ks. Unit oxide volume takes up Nn oxidant molecules, so a flux J gives the growth rate J/Nn. The linear and parabolic constants are k = ks·Cs/Nn and B = 2·Dd·Cs/Nn.

A frozen dopant profile raises k from k₀ to k₀(1 + p·exp(−x/L)) at depth x below the original silicon surface, leaving B unchanged; p is the fractional enhancement at the surface and L its decay length. Each unit of oxide thickness consumes a thickness b of silicon. With ℓ = L/b, the scaled thickness is u = Xs/ℓ, the scaled time is s = k₀t/ℓ, and the transport parameter is ep = k₀ℓ/B. The theorems' variables are positive.
-/

open Real

namespace OxideGrowthOnSiliconThroughA

/-- With the interface concentration Cᵢ = Cs/(1 + ks·Xs/Dd), the diffusive flux Dd·(Cs − Cᵢ)/Xs across the oxide equals the reaction flux ks·Cᵢ. -/
theorem diffusive_flux_eq_reaction_flux (Dd Cs ks Xs : ℝ) (hDd : 0 < Dd) (hCs : 0 < Cs) (hks : 0 < ks) (hXs : 0 < Xs) :
    Dd * (Cs - Cs / (1 + ks * Xs / Dd)) / Xs = ks * Cs / (1 + ks * Xs / Dd) := by
  field_simp
  ring

/-- The concentration ratio Cᵢ/Cs = 1/(1 + ks·Xs/Dd) equals 1/(1 + 2k·Xs/B) in terms of the linear and parabolic constants. -/
theorem interface_concentration_ratio_in_rate_constants (Dd Cs ks Nn Xs : ℝ) (hDd : 0 < Dd) (hCs : 0 < Cs) (hks : 0 < ks) (hNn : 0 < Nn)
    (hXs : 0 < Xs) :
    1 / (1 + ks * Xs / Dd) = 1 / (1 + 2 * (ks * Cs / Nn) * Xs / (2 * Dd * Cs / Nn)) := by
  field_simp

/-- For the flux J = ks·Cs/(1 + ks·Xs/Dd), the inverse growth rate Nn/J is the sum of a reaction part 1/k and a transport part 2·Xs/B. -/
theorem inverse_growth_rate_eq_reaction_plus_transport (Dd Cs ks Nn Xs : ℝ) (hDd : 0 < Dd) (hCs : 0 < Cs) (hks : 0 < ks) (hNn : 0 < Nn)
    (hXs : 0 < Xs) :
    Nn / (ks * Cs / (1 + ks * Xs / Dd)) = 1 / (ks * Cs / Nn) + 2 * Xs / (2 * Dd * Cs / Nn) := by
  field_simp

/-- The scaled time s(u) = ln[(exp(u) + p)/(1 + p)] + ep·u² satisfies the rate law of the doped sample, ds/du = 1/(1 + p·exp(−u)) + 2·ep·u. -/
theorem scaled_time_satisfies_doped_rate_law (u p ep : ℝ) (hu : 0 < u) (hp : 0 < p) (hep : 0 < ep) :
    deriv (fun u ↦ log ((exp u + p) / (1 + p)) + ep * u ^ 2) u = 1 / (1 + p * exp (-u)) + 2 * ep * u := by
  have hder : HasDerivAt (fun u ↦ log ((exp u + p) / (1 + p)) + ep * u ^ 2) _ u :=
    ((((hasDerivAt_id' _).exp.add_const p).div_const (1 + p)).log (by positivity)).fun_add (((hasDerivAt_id' _).fun_pow 2).const_mul ep)
  rw [hder.deriv]
  simp only [Real.exp_add, Real.exp_sub, Real.exp_neg]
  field_simp
  ring

/-- The function h(u) = ln[(1 + p)/(1 + p·exp(−u))], the scaled time lead of the doped over the undoped sample at equal thickness, has the derivative dh/du = p/(exp(u) + p). -/
theorem derivative_of_scaled_time_lead (u p : ℝ) (hu : 0 < u) (hp : 0 < p) :
    deriv (fun u ↦ log ((1 + p) / (1 + p * exp (-u)))) u = p / (exp u + p) := by
  have hder : HasDerivAt (fun u ↦ log ((1 + p) / (1 + p * exp (-u)))) _ u :=
    ((hasDerivAt_const _ (1 + p)).fun_div (((hasDerivAt_id' _).fun_neg.exp.const_mul p).const_add 1) (by positivity)).log (by positivity)
  rw [hder.deriv]
  simp only [Real.exp_add, Real.exp_sub, Real.exp_neg]
  field_simp
  ring

end OxideGrowthOnSiliconThroughA
